import Mathlib

/-!
# Fixed phase ratio in simultaneous Ni₅Ge₃ and NiGe growth

Ni₅Ge₃ and NiGe grow together in a planar stack Ni/Ni₅Ge₃/NiGe/Ge. Only Ni moves, both compounds stay stoichiometric, and no Ni dissolves in Ge. n1 and n₂ = r·n1 count Ge atoms per area in Ni₅Ge₃ and NiGe; r is the phase ratio. Stationary transport with interfaces in local equilibrium gives the Ni fluxes J₁ = k1/n1 through Ni₅Ge₃ and J₂ = g·k1/(r·n1) through NiGe, with positive transport constants k1 and g·k1. The Ni and Ge balances give the growth rates in time t: v1 = dn1/dt = (3/2)(J₁ − J₂) and v2 = dn₂/dt = (5J₂ − 3J₁)/2. p denotes the polynomial p(r) = 3r² + 3(1 − g)r − 5g. gs = 3r(1 + r)/(3r + 5) is the value of g for which p(r) = 0, and n1s = √(6·k1·t/(3r + 5)) is n1 under parabolic growth counted from zero thickness.
-/

open Real

namespace FixedPhaseRatioInSimultaneousNi

/-- With the fluxes inserted, the Ni₅Ge₃ growth rate (3/2)(J₁ − J₂) equals (3·k1/(2·n1))·(1 − g/r). -/
theorem ni5ge3_growth_rate_from_fluxes (n1 k1 g r v1 : ℝ) (hn1 : 0 < n1) (hk1 : 0 < k1) (hg : 0 < g) (hr : 0 < r)
    (ev1 : v1 = 3 * k1 * (1 - g / r) / (2 * n1)) :
    3 * (k1 / n1 - g * k1 / (r * n1)) / 2 = v1 := by
  subst ev1
  ring

/-- With the fluxes inserted, the NiGe growth rate (5J₂ − 3J₁)/2 equals (k1/(2·n1))·(5g/r − 3). -/
theorem nige_growth_rate_from_fluxes (n1 k1 g r v2 : ℝ) (hn1 : 0 < n1) (hk1 : 0 < k1) (hg : 0 < g) (hr : 0 < r)
    (ev2 : v2 = k1 * (5 * g / r - 3) / (2 * n1)) :
    (5 * (g * k1 / (r * n1)) - 3 * (k1 / n1)) / 2 = v2 := by
  subst ev2
  ring

/-- If the Ge amounts in Ni₅Ge₃ and NiGe start at n1 and r·n1 and change linearly in time at the rates v1 and v2, the ratio of the NiGe amount to the Ni₅Ge₃ amount has time derivative −k1·p/(2·n1²·r) at t = 0. -/
theorem phase_ratio_rate_of_change (n1 k1 g r p : ℝ) (hn1 : 0 < n1) (hk1 : 0 < k1) (hg : 0 < g) (hr : 0 < r)
    (hne : n1 + 3 * k1 * (1 - g / r) / (2 * n1) * 0 ≠ 0)
    (ep : p = 3 * r ^ 2 + 3 * (1 - g) * r - 5 * g) :
    deriv (fun t ↦ (r * n1 + k1 * (5 * g / r - 3) / (2 * n1) * t) / (n1 + 3 * k1 * (1 - g / r) / (2 * n1) * t)) 0 = (-k1) * p / (2 * n1 ^ 2 * r) := by
  subst ep
  have hder : HasDerivAt (fun t ↦ (r * n1 + k1 * (5 * g / r - 3) / (2 * n1) * t) / (n1 + 3 * k1 * (1 - g / r) / (2 * n1) * t)) _ 0 :=
    (((hasDerivAt_id' _).const_mul (k1 * (5 * g / r - 3) / (2 * n1))).const_add (r * n1)).fun_div (((hasDerivAt_id' _).const_mul (3 * k1 * (1 - g / r) / (2 * n1))).const_add n1) (by positivity)
  rw [hder.deriv]
  field_simp
  ring

/-- At the phase ratio r = g, the polynomial p takes the value −2g. -/
theorem ratio_polynomial_at_g (g : ℝ) (hg : 0 < g) :
    3 * g ^ 2 + 3 * (1 - g) * g - 5 * g = (-2) * g := by
  ring

/-- At the phase ratio r = 5g/3, the polynomial p takes the value 10g²/3. -/
theorem ratio_polynomial_at_five_thirds_g (g : ℝ) (hg : 0 < g) :
    3 * (5 * g / 3) ^ 2 + 3 * (1 - g) * (5 * g / 3) - 5 * g = 10 * g ^ 2 / 3 := by
  ring

/-- At the argument −1, the polynomial p takes the value −2g. -/
theorem ratio_polynomial_at_minus_one (g : ℝ) (hg : 0 < g) :
    3 * (-1) ^ 2 + 3 * (1 - g) * (-1) - 5 * g = (-2) * g := by
  ring

/-- For a constant ratio r > 0 and t > 0, the time derivative of the parabolic Ni₅Ge₃ amount n1s equals (3/2)(J₁ − J₂), with the fluxes taken at n1 = n1s and g = gs. -/
theorem parabolic_law_satisfies_ni5ge3_rate_equation (k1 r t gs n1s : ℝ) (hk1 : 0 < k1) (hr : 0 < r) (ht : 0 < t)
    (egs : gs = 3 * r * (1 + r) / (3 * r + 5)) (en1s : n1s = √(6 * k1 * t / (3 * r + 5))) :
    deriv (fun t ↦ √(6 * k1 * t / (3 * r + 5))) t = 3 * (k1 / n1s - gs * k1 / (r * n1s)) / 2 := by
  subst en1s egs
  have hder : HasDerivAt (fun t ↦ √(6 * k1 * t / (3 * r + 5))) _ t :=
    (((hasDerivAt_id' _).const_mul (6 * k1)).div_const (3 * r + 5)).sqrt (by positivity)
  rw [hder.deriv]
  field_simp
  ring

/-- For a constant ratio r > 0 and t > 0, the time derivative of the parabolic NiGe amount r·n1s equals (5J₂ − 3J₁)/2, with the fluxes taken at n1 = n1s and g = gs. -/
theorem parabolic_law_satisfies_nige_rate_equation (k1 r t gs n1s : ℝ) (hk1 : 0 < k1) (hr : 0 < r) (ht : 0 < t)
    (egs : gs = 3 * r * (1 + r) / (3 * r + 5)) (en1s : n1s = √(6 * k1 * t / (3 * r + 5))) :
    deriv (fun t ↦ r * √(6 * k1 * t / (3 * r + 5))) t = (5 * gs * k1 / (r * n1s) - 3 * k1 / n1s) / 2 := by
  subst en1s egs
  have hder : HasDerivAt (fun t ↦ r * √(6 * k1 * t / (3 * r + 5))) _ t :=
    ((((hasDerivAt_id' _).const_mul (6 * k1)).div_const (3 * r + 5)).sqrt (by positivity)).const_mul r
  rw [hder.deriv]
  field_simp
  ring

end FixedPhaseRatioInSimultaneousNi
